import Mathlib

/-!
# Laughlin state of two coupled tubes: flux shift and ring quantum numbers

Two parallel tubes along x, of mean density ρ₀, are Luttinger liquids coupled by tunnelling at filling 1/m. They separate into two chiral edges and a link field ϑ. At link Luttinger parameter 1, ϑ has gradient energy density ħu(∂ϑ/∂x)²/(2π), with u the link velocity. db is the excess of the flux wave number over 2πmρ₀, and y = ∂ϑ′/∂x, where ϑ = ϑ′ + db·x/2.

For bosonic rings at db = 0, N1, N2 are the tubes' excess atom numbers and J1, J2 their phase windings. Taken as premises are the left- and right-moving edge atom numbers QL = N1/2 − J1/m and QR = N2/2 + J2/m, and the link's net kink number nk = J1 − J2 + m(N1 + N2)/2. Tunnelling changes (N1, N2, J1, J2) by (−1, 1, −m/2, −m/2). A phase twist tw adds tw/(2π) to both windings.
-/

open Real

namespace LaughlinStateOfTwoCoupledTubes

/-- Shifting the link field's gradient from y to y + db/2 changes its gradient energy density, in units of ħu, by (db/2)·y/π plus the constant db²/(8π). -/
theorem flux_shift_adds_linear_term_to_gradient_energy (db y : ℝ) :
    ((y + db / 2) ^ 2 - y ^ 2) / (2 * π) - db ^ 2 / (8 * π) = db / 2 * y / π := by
  ring

/-- Lowering N1 by 1 and J1 by m/2, as the tunnelling process does, leaves the left-moving edge's atom number QL unchanged. -/
theorem left_edge_number_unchanged_by_tunnelling (m N1 J1 QL : ℝ) (hm : 0 < m) (eQL : QL = N1 / 2 - J1 / m) :
    (N1 - 1) / 2 - (J1 - m / 2) / m = QL := by
  subst eQL
  field_simp
  ring

/-- Raising N2 by 1 and lowering J2 by m/2, as the tunnelling process does, leaves the right-moving edge's atom number QR unchanged. -/
theorem right_edge_number_unchanged_by_tunnelling (m N2 J2 QR : ℝ) (hm : 0 < m) (eQR : QR = N2 / 2 + J2 / m) :
    (N2 + 1) / 2 + (J2 - m / 2) / m = QR := by
  subst eQR
  field_simp
  ring

/-- The atom numbers of the two edges, together with 1/m atom for each of the nk net kinks, add up to the total excess atom number N1 + N2. -/
theorem edge_and_kink_atom_numbers_sum_to_total (m N1 N2 J1 J2 QL QR nk : ℝ) (hm : 0 < m) (eQL : QL = N1 / 2 - J1 / m)
    (eQR : QR = N2 / 2 + J2 / m) (enk : nk = J1 - J2 + m * (N1 + N2) / 2) :
    QL + QR + nk / m = N1 + N2 := by
  subst enk eQR eQL
  field_simp
  ring

/-- At fixed N2 and J2, the derivative of the right-moving edge's atom number with respect to the phase twist tw is 1/(2πm). -/
theorem right_edge_number_derivative_in_twist (m N2 J2 tw : ℝ) (hm : 0 < m) :
    deriv (fun tw ↦ N2 / 2 + (J2 + tw / (2 * π)) / m) tw = 1 / (2 * π * m) := by
  have hder : HasDerivAt (fun tw ↦ N2 / 2 + (J2 + tw / (2 * π)) / m) _ tw :=
    ((((hasDerivAt_id' _).div_const (2 * π)).const_add J2).div_const m).const_add (N2 / 2)
  rw [hder.deriv]
  ring

end LaughlinStateOfTwoCoupledTubes
